import Mathlib

/-!
# Phonon Poiseuille Flow in a Plate: Heat Flux and Drive Balance at the Walls

A plate carries a steady heat flow along its length x, modelled as an isotropic phonon gas with constant properties. D is the thickness of the plate, and y is the position across it, measured from the midplane, with walls at y = ±D/2. kk is the bulk thermal conductivity, and gr = −dT/dx is the temperature drop per length along the plate. The heat flux q(y) obeys q − ell²·d²q/dy² = kk·gr, where ell is the length that governs the flux profile: ell² = Λ·Λ_R/5, with Λ_R the mean free path for resistive collisions and Λ that for resistive and normal collisions combined. With zero flux required at the walls, the profile is q(y) = kk·gr·(1 − cosh(y/ell)/cosh(D/(2·ell))).
-/

open Real

namespace PhononPoiseuilleFlowInAPlate

/-- The flux profile q(y) vanishes at the wall y = D/2. -/
theorem heat_flux_eq_zero_at_wall (D ell kk gr : ℝ) (hD : 0 < D) (hell : 0 < ell) (hkk : 0 < kk) (hgr : 0 < gr) :
    kk * gr * (1 - cosh (D / 2 / ell) / cosh (D / (2 * ell))) = 0 := by
  field_simp
  ring

/-- For the flux profile q(y), the wall term −(ell²/D)·[q′(D/2) − q′(−D/2)], which is the part of the thermal drive kk·gr balanced by loss of phonon momentum at the walls, equals kk·gr·(2·ell/D)·tanh(D/(2·ell)). -/
theorem wall_part_of_thermal_drive (D ell kk gr : ℝ) (hD : 0 < D) (hell : 0 < ell) (hkk : 0 < kk) (hgr : 0 < gr) :
    (-ell ^ 2) / D * (deriv (fun y ↦ kk * gr * (1 - cosh (y / ell) / cosh (D / (2 * ell)))) (D / 2) - deriv (fun y ↦ kk * gr * (1 - cosh (y / ell) / cosh (D / (2 * ell)))) ((-D) / 2)) = kk * gr * 2 * ell / D * tanh (D / (2 * ell)) := by
  have hder1 : HasDerivAt (fun y ↦ kk * gr * (1 - cosh (y / ell) / cosh (D / (2 * ell)))) _ (D / 2) :=
    ((((hasDerivAt_id' _).div_const ell).cosh.div_const (cosh (D / (2 * ell)))).const_sub 1).const_mul (kk * gr)
  have hder2 : HasDerivAt (fun y ↦ kk * gr * (1 - cosh (y / ell) / cosh (D / (2 * ell)))) _ ((-D) / 2) :=
    ((((hasDerivAt_id' _).div_const ell).cosh.div_const (cosh (D / (2 * ell)))).const_sub 1).const_mul (kk * gr)
  rw [hder1.deriv, hder2.deriv]
  simp only [Real.sinh_eq, Real.cosh_eq, Real.tanh_eq_sinh_div_cosh]
  field_simp
  ring

end PhononPoiseuilleFlowInAPlate
